import Mathlib

/-!
# Voltage dependence of the energy for writing a metal filament

An electrochemical metallisation cell is written at constant voltage v > 0. The filament requires a fixed ionic charge Q, and electronic leakage adds to the charge drawn; capacitive charge is neglected. The ionic current is assumed proportional to exp(v/w), with voltage scale w > 0, and the leakage proportional to v, both with the same time dependence. The ratio of leakage charge to ionic charge is then ρ = k·v·exp(−v/w), where k > 0 is a constant with units of inverse voltage. The ionic fraction of the total charge is f = 1/(1 + ρ), and the write energy is W = Q·v·(1 + ρ). In the theorems, log is the natural logarithm and u = v/w is the reduced voltage. The energy falls with voltage when ρ·(u − 2) > 1; the left side equals k·w·u(u − 2)·exp(−u).
-/

open Real

namespace VoltageDependenceOfTheEnergyFor

/-- The logarithmic slope of the write energy with respect to voltage, v times the derivative of ln(W/Q) with respect to v, equals 1 + (1 − f)(1 − v/w). -/
theorem logarithmic_slope_of_write_energy (v w k : ℝ) (hv : 0 < v) (hw : 0 < w) (hk : 0 < k) :
    v * deriv (fun v ↦ log (v * (1 + k * v * exp ((-v) / w)))) v = 1 + (1 - 1 / (1 + k * v * exp ((-v) / w))) * (1 - v / w) := by
  have hder : HasDerivAt (fun v ↦ log (v * (1 + k * v * exp ((-v) / w)))) _ v :=
    ((hasDerivAt_id' _).fun_mul ((((hasDerivAt_id' _).const_mul k).fun_mul ((hasDerivAt_id' _).fun_neg.div_const w).exp).const_add 1)).log (by positivity)
  rw [hder.deriv]
  field_simp
  ring

/-- For reduced voltage u > 0, the factor u(u − 2)·exp(−u) in the condition for falling write energy has derivative −(u² − 4u + 2)·exp(−u) with respect to u. -/
theorem derivative_of_factor_in_falling_energy_condition (u : ℝ) (hu : 0 < u) :
    deriv (fun u ↦ u * (u - 2) * exp (-u)) u = (-(u ^ 2 - 4 * u + 2)) * exp (-u) := by
  have hder : HasDerivAt (fun u ↦ u * (u - 2) * exp (-u)) _ u :=
    ((hasDerivAt_id' _).fun_mul ((hasDerivAt_id' _).sub_const 2)).fun_mul (hasDerivAt_id' _).fun_neg.exp
  rw [hder.deriv]
  ring

end VoltageDependenceOfTheEnergyFor
